import Mathlib

/-!
# Hydrogen–chlorine gas in equilibrium with solid Ge and SiGe

An ideal gas of H₂, HCl and GeCl₂ is in equilibrium with solid Ge, which takes up neither H nor Cl: Ge(s) + 2 HCl ⇌ GeCl₂ + H₂. The equilibrium constant is k, and t = p(HCl)/p(H₂) is a ratio of partial pressures. Mass action gives p(GeCl₂) = k t² p(H₂), so the atomic Cl/H ratio is (t + 2kt²)/(2 + t), and the gas holds kt²/(t + 2kt²) GeCl₂ molecules per Cl atom. A feed of GeCl₄ in H₂ brings one Ge atom per four Cl atoms.

Over an ideal Si–Ge solid solution with Ge mole fraction x, SiCl₂ forms by the analogous reaction. The equilibrium constants for Si and Ge are ks and kg. The Ge fraction among the gaseous dichlorides is then y = x·kg/((1 − x)·ks + x·kg).
-/

open Real

namespace HydrogenChlorineGasInEquilibriumWith

/-- For a feed of GeCl₄ in H₂, the fraction of the fed Ge that is deposited, 1 − 4kt²/(t + 2kt²), equals (1 − 2kt)/(1 + 2kt). -/
theorem deposited_germanium_fraction (t k : ℝ) (ht : 0 < t) (hk : 0 < k) :
    1 - 4 * k * t ^ 2 / (t + 2 * k * t ^ 2) = (1 - 2 * k * t) / (1 + 2 * k * t) := by
  field_simp
  ring

/-- At t = 1/(2k), where the deposited fraction vanishes, the Cl/H ratio (t + 2kt²)/(2 + t) equals 2/(4k + 1). -/
theorem chlorine_hydrogen_ratio_at_zero_deposition (k : ℝ) (hk : 0 < k) :
    (1 / (2 * k) + 2 * k * (1 / (2 * k)) ^ 2) / (2 + 1 / (2 * k)) = 2 / (4 * k + 1) := by
  field_simp
  ring

/-- The derivative of the Ge fraction y among the dichlorides with respect to the Ge fraction x of the alloy is kg·ks/((1 − x)·ks + x·kg)². -/
theorem dichloride_germanium_fraction_derivative (ks kg x : ℝ) (hks : 0 < ks) (hkg : 0 < kg) (hx : 0 < x)
    (hne : (1 - x) * ks + x * kg ≠ 0) (hne1 : ((1 - x) * ks + x * kg) ^ 2 ≠ 0) :
    deriv (fun x ↦ x * kg / ((1 - x) * ks + x * kg)) x = kg * ks / ((1 - x) * ks + x * kg) ^ 2 := by
  have hder : HasDerivAt (fun x ↦ x * kg / ((1 - x) * ks + x * kg)) _ x :=
    ((hasDerivAt_id' _).mul_const kg).fun_div ((((hasDerivAt_id' _).const_sub 1).mul_const ks).fun_add ((hasDerivAt_id' _).mul_const kg)) hne
  rw [hder.deriv]
  ring

/-- The Ge fraction among the dichlorides minus that of the alloy, y − x, equals x(1 − x)(kg − ks)/((1 − x)·ks + x·kg). -/
theorem germanium_fraction_difference_between_dichlorides_and_alloy (ks kg x : ℝ) (hks : 0 < ks) (hkg : 0 < kg) (hx : 0 < x)
    (hne : (1 - x) * ks + x * kg ≠ 0) :
    x * kg / ((1 - x) * ks + x * kg) - x = x * (1 - x) * (kg - ks) / ((1 - x) * ks + x * kg) := by
  field_simp
  ring

end HydrogenChlorineGasInEquilibriumWith
